import Mathlib

/-!
# Ree–Hoover insertion of unity and the truncated virial series of hard rods

A classical fluid of identical particles has number density ρ, pressure p, inverse temperature β and pair potential u. A pair ij has Boltzmann factor eᵢⱼ = exp(−βuᵢⱼ) and Mayer function fᵢⱼ = eᵢⱼ − 1. The Ree–Hoover form of the virial coefficients Bₙ follows by inserting 1 = eᵢⱼ − fᵢⱼ for each unbonded pair of a Mayer graph. The symbols f13 and f24 are the Mayer functions of the two unbonded diagonals of the ring 1–2–3–4, so 1 + f13 and 1 + f24 are their Boltzmann factors.

For hard rods of length σ on a line, t = ρσ is the packing fraction, physically below 1. Taken as given are Bₙ = σⁿ⁻¹ and the equation of state βp/ρ = 1/(1 − t). The virial series for βp/ρ through B₄ is then 1 + t + t² + t³.
-/

open Real

namespace ReeHooverInsertionOfUnityAnd

/-- For the two diagonals of the four-point ring, with e = 1 + f, the four terms e₁₃e₂₄ − f₁₃e₂₄ − e₁₃f₂₄ + f₁₃f₂₄ add up to 1. -/
theorem insertion_of_unity_on_ring_diagonals (f13 f24 : ℝ) :
    (1 + f13) * (1 + f24) - f13 * (1 + f24) - (1 + f13) * f24 + f13 * f24 = 1 := by
  ring

/-- For t > 0 and t ≠ 1, the hard-rod expression 1/(1 − t) for βp/ρ minus its virial series through B₄ equals t⁴/(1 − t). -/
theorem hard_rod_virial_remainder_after_fourth_coefficient (t : ℝ) (ht : 0 < t) (hne : 1 - t ≠ 0) :
    1 / (1 - t) - (1 + t + t ^ 2 + t ^ 3) = t ^ 4 / (1 - t) := by
  field_simp
  ring

end ReeHooverInsertionOfUnityAnd
